import Mathlib

/-!
# Relativistic and Pauli kinetic energy of an electron

Hartree atomic units are used: c > 0 is the speed of light and p > 0 is the magnitude of the electron's momentum. An electron on the positive-energy branch of the free dispersion relation has, with its rest energy subtracted, the kinetic energy T(p) = c√(c² + p²) − c². The first two terms of its expansion in 1/c form the Pauli kinetic energy T₂(p) = p²/2 − p⁴/(8c²), the nonrelativistic term plus the mass–velocity term. A normalised s Gaussian proportional to exp(−ar²), with exponent a > 0, has the momentum moments ⟨p²⟩ = 3a and ⟨p⁴⟩ = 15a², which are taken as given here. Its average Pauli kinetic energy is therefore t₂(a) = 3a/2 − 15a²/(8c²).
-/

open Real

namespace RelativisticAndPauliKineticEnergyOf

/-- The Pauli kinetic energy p²/2 − p⁴/(8c²) equals c²/2 − (p² − 2c²)²/(8c²). -/
theorem pauli_kinetic_energy_completed_square (p c : ℝ) (hp : 0 < p) (hc : 0 < c) :
    p ^ 2 / 2 - p ^ 4 / (8 * c ^ 2) = c ^ 2 / 2 - (p ^ 2 - 2 * c ^ 2) ^ 2 / (8 * c ^ 2) := by
  field_simp
  ring

/-- The derivative of the relativistic kinetic energy c√(c² + p²) − c² with respect to the momentum p is cp/√(c² + p²). -/
theorem deriv_relativistic_kinetic_energy (p c : ℝ) (hp : 0 < p) (hc : 0 < c) :
    deriv (fun p ↦ c * √(c ^ 2 + p ^ 2) - c ^ 2) p = c * p / √(c ^ 2 + p ^ 2) := by
  have hder : HasDerivAt (fun p ↦ c * √(c ^ 2 + p ^ 2) - c ^ 2) _ p :=
    (((((hasDerivAt_id' _).fun_pow 2).const_add (c ^ 2)).sqrt (by positivity)).const_mul c).sub_const (c ^ 2)
  rw [hder.deriv]
  ring

/-- At the exponent a = 2c²/5, the expression 3a/2 − 15a²/(8c²) for the average Pauli kinetic energy of an s Gaussian has the value 3c²/10. -/
theorem gaussian_pauli_kinetic_energy_at_two_fifths_c_sq (c : ℝ) (hc : 0 < c) :
    3 * (2 * c ^ 2 / 5) / 2 - 15 * (2 * c ^ 2 / 5) ^ 2 / (8 * c ^ 2) = 3 * c ^ 2 / 10 := by
  field_simp
  ring

end RelativisticAndPauliKineticEnergyOf
